import Mathlib

/-!
# Phosphorescence transient after sudden microwave saturation of two triplet sublevels

Two triplet sublevels u, v of guest molecules are fed at constant rates Pu, Pv and decay with total rate constants ku, kv, whose radiative parts are ru, rv; all are positive. Without spin-lattice relaxation or microwaves, their steady populations are Pu/ku and Pv/kv. Emission (photons per second) is the sum of radiative rate constant times population; the third sublevel's contribution stays constant.

At time t = 0, infinitely strong microwaves equalize the two populations at their mean. Their common population is then taken as

nt = ninf + ((Pu/ku + Pv/kv)/2 − ninf)·exp(−(ku + kv)t/2),

where ninf = (Pu + Pv)/(ku + kv) is its final steady value. Relative to the emission without microwaves, the initial jump is

early = (Pu/ku − Pv/kv)(rv − ru)/2,

and the steady saturated change is

sat = (Pu/ku − Pv/kv)(rv·ku − ru·kv)/(ku + kv).
-/

open Real

namespace PhosphorescenceTransientAfterSuddenMicrowaveSaturation

/-- For t > 0, the common population nt satisfies the balance of feeding and decay for the saturated pair: 2·d(nt)/dt = Pu + Pv − (ku + kv)·nt. -/
theorem common_population_satisfies_pair_balance (Pu Pv ku kv t ninf nt : ℝ) (hPu : 0 < Pu) (hPv : 0 < Pv) (hku : 0 < ku) (hkv : 0 < kv)
    (ht : 0 < t) (eninf : ninf = (Pu + Pv) / (ku + kv))
    (ent : nt = ninf + ((Pu / ku + Pv / kv) / 2 - ninf) * exp ((-(ku + kv)) * t / 2)) :
    2 * deriv (fun t ↦ (Pu + Pv) / (ku + kv) + ((Pu / ku + Pv / kv) / 2 - (Pu + Pv) / (ku + kv)) * exp ((-(ku + kv)) * t / 2)) t = Pu + Pv - (ku + kv) * nt := by
  subst ent eninf
  have hder : HasDerivAt (fun t ↦ (Pu + Pv) / (ku + kv) + ((Pu / ku + Pv / kv) / 2 - (Pu + Pv) / (ku + kv)) * exp ((-(ku + kv)) * t / 2)) _ t :=
    ((((hasDerivAt_id' _).const_mul (-(ku + kv))).div_const 2).exp.const_mul ((Pu / ku + Pv / kv) / 2 - (Pu + Pv) / (ku + kv))).const_add ((Pu + Pv) / (ku + kv))
  rw [hder.deriv]
  field_simp
  ring

/-- For t > 0, the pair's emission with both populations equal to nt, minus its steady emission without microwaves, equals sat + (early − sat)·exp(−(ku + kv)t/2). The change thus relaxes from early to sat with rate constant (ku + kv)/2. -/
theorem emission_change_relaxes_exponentially (Pu Pv ku kv ru rv t early ninf nt sat : ℝ) (hPu : 0 < Pu) (hPv : 0 < Pv) (hku : 0 < ku)
    (hkv : 0 < kv) (hru : 0 < ru) (hrv : 0 < rv) (ht : 0 < t)
    (eearly : early = (Pu / ku - Pv / kv) * (rv - ru) / 2)
    (eninf : ninf = (Pu + Pv) / (ku + kv))
    (ent : nt = ninf + ((Pu / ku + Pv / kv) / 2 - ninf) * exp ((-(ku + kv)) * t / 2))
    (esat : sat = (Pu / ku - Pv / kv) * (rv * ku - ru * kv) / (ku + kv)) :
    (ru + rv) * nt - ru * Pu / ku - rv * Pv / kv = sat + (early - sat) * exp ((-(ku + kv)) * t / 2) := by
  subst esat ent eninf eearly
  field_simp
  ring

end PhosphorescenceTransientAfterSuddenMicrowaveSaturation
